import Mathlib

/-!
# Low-temperature free energy of independent electrons at fixed number

Consider N independent electrons in a fixed volume at low temperature T, with one-electron levels that do not depend on T and a density of states that is smooth near the Fermi energy E_F. The density of states counts both spins and refers to the whole system. Its value at E_F is g0, and its first and second derivatives with respect to energy there are g1 and g2; all three are taken as positive. The symbol t stands for (kT)², with k the Boltzmann constant, and nu is the shift μ − E_F of the chemical potential μ.

The premise is the truncated expansion of Ω + μN − E₀ in t and nu, where Ω is the grand potential and E₀ the ground-state energy:
−g0·nu²/2 − (π²/6)·t·(g0 + g1·nu) − (7π⁴/360)·t²·g2.
-/

open Real

namespace LowTemperatureFreeEnergyOfIndependent

/-- The derivative of the truncated Ω + μN − E₀ with respect to the chemical-potential shift is zero at the shift −(π²/6)·(kT)²·g1/g0. -/
theorem truncated_free_energy_stationary_at_chemical_potential_shift (t g0 g1 g2 : ℝ) (ht : 0 < t) (hg0 : 0 < g0) (hg1 : 0 < g1) (hg2 : 0 < g2) :
    deriv (fun nu ↦ (-g0) * nu ^ 2 / 2 - π ^ 2 / 6 * t * (g0 + g1 * nu) - 7 * π ^ 4 / 360 * t ^ 2 * g2) ((-π ^ 2) / 6 * t * g1 / g0) = 0 := by
  have hder : HasDerivAt (fun nu ↦ (-g0) * nu ^ 2 / 2 - π ^ 2 / 6 * t * (g0 + g1 * nu) - 7 * π ^ 4 / 360 * t ^ 2 * g2) _ ((-π ^ 2) / 6 * t * g1 / g0) :=
    (((((hasDerivAt_id' _).fun_pow 2).const_mul (-g0)).div_const 2).fun_sub ((((hasDerivAt_id' _).const_mul g1).const_add g0).const_mul (π ^ 2 / 6 * t))).sub_const (7 * π ^ 4 / 360 * t ^ 2 * g2)
  rw [hder.deriv]
  grind

/-- At the chemical-potential shift −(π²/6)·(kT)²·g1/g0, the truncated Ω + μN − E₀ equals −(π²/6)·g0·(kT)² + (π⁴/360)·(5·g1²/g0 − 7·g2)·(kT)⁴. -/
theorem truncated_free_energy_at_chemical_potential_shift (t g0 g1 g2 : ℝ) (ht : 0 < t) (hg0 : 0 < g0) (hg1 : 0 < g1) (hg2 : 0 < g2) :
    (-g0) * ((-π ^ 2) / 6 * t * g1 / g0) ^ 2 / 2 - π ^ 2 / 6 * t * (g0 + g1 * ((-π ^ 2) / 6 * t * g1 / g0)) - 7 * π ^ 4 / 360 * t ^ 2 * g2 = (-π ^ 2) / 6 * g0 * t + π ^ 4 / 360 * (5 * g1 ^ 2 / g0 - 7 * g2) * t ^ 2 := by
  field_simp
  ring

end LowTemperatureFreeEnergyOfIndependent
